import Mathlib

/-!
# Forced interaction in a thermal-neutron soft-error simulation

A Monte Carlo simulation estimates the upset rate of a memory array under a boron-10 film struck by monoenergetic thermal neutrons at normal incidence. Capture is the only interaction, and histories are independent. P is the capture probability and Q the probability of an upset given a capture; in the model both lie strictly between 0 and 1.

An analog (unforced) history scores 1 with probability PQ, otherwise 0. A forced history is always captured and scores P with probability Q, otherwise 0. Both have mean PQ. At equal relative error, forcing divides the number of histories by G = (1 − PQ)/(P(1 − Q)).

rr is the time to follow one capture's ions divided by the time to generate a neutron and sample its flight. The ratio of analog to forced running time is G(1 + P·rr)/(1 + rr). The theorems are algebraic identities between these expressions.
-/

open Real

namespace ForcedInteractionInAThermalNeutron

/-- The analog variance PQ(1 − PQ) is the sum of PQ(1 − Q), the part from what follows a capture, and P(1 − P)Q², the part from whether a capture occurs. -/
theorem analog_variance_splits_into_two_parts (P Q : ℝ) (hP : 0 < P) (hQ : 0 < Q) :
    P * Q * (1 - Q) + P * (1 - P) * Q ^ 2 = P * Q * (1 - P * Q) := by
  ring

/-- For P(1 − Q) ≠ 0, the gain in histories G = (1 − PQ)/(P(1 − Q)) equals 1/P + Q(1 − P)/(P(1 − Q)). -/
theorem history_gain_eq_inverse_capture_probability_plus_term (P Q : ℝ) (hP : 0 < P) (hQ : 0 < Q) (hne : P * (1 - Q) ≠ 0) :
    1 / P + Q * (1 - P) / (P * (1 - Q)) = (1 - P * Q) / (P * (1 - Q)) := by
  grind

/-- The ratio (1 + P·rr)/(1 + rr) of the mean cost of an analog history to that of a forced history, minus the capture probability P, equals (1 − P)/(1 + rr). -/
theorem history_cost_ratio_minus_capture_probability (rr P : ℝ) (hrr : 0 < rr) (hP : 0 < P) :
    (1 + P * rr) / (1 + rr) - P = (1 - P) / (1 + rr) := by
  field_simp
  ring

/-- For Q ≠ 1, the product of capture probability and gain in histories, PG = (1 − PQ)/(1 − Q), minus 1 equals Q(1 − P)/(1 − Q). -/
theorem capture_probability_times_gain_minus_one (P Q : ℝ) (hP : 0 < P) (hQ : 0 < Q) (hne : 1 - Q ≠ 0) :
    (1 - P * Q) / (1 - Q) - 1 = Q * (1 - P) / (1 - Q) := by
  field_simp
  ring

end ForcedInteractionInAThermalNeutron
